import Mathlib

/-!
# Iron shared between precipitates and wafer surfaces

Iron, initially dissolved at uniform concentration cc, diffuses with diffusivity DD in a wafer of thickness WW. Precipitates remove it at rate c/τ, where c is the local concentration. Both faces are perfect sinks or absorb an outward flux S·c. The capture length is ll = √(DD·τ); aa = WW/(2·ll) and bb = DD/(S·ll). The position xx is measured from the mid-plane, in units of ll in the finite-capture-velocity theorem.

In the sphere theorem, ll is instead a precipitate's radius, xx the distance from its centre, and cc the far-field concentration.

Taken as given are the profiles, the slowest decay rate DD·(4·aa² + π²)/WW² for perfect sinks, and G = Q/(WW·(cc − p₀)) = sinh(aa)/aa. Here Q is the final iron per area gained by both faces together, and p₀ that per volume gained by mid-plane precipitates.
-/

open Real

namespace IronSharedBetweenPrecipitatesAndWafer

/-- For the time-integrated concentration (cc·ll²/DD)·(1 − cosh(xx/ll)/cosh(WW/(2·ll))) with perfect surface sinks, twice the time-integrated outward flux at the face xx = WW/2, divided by the initial iron per area cc·WW, equals tanh(WW/(2·ll))/(WW/(2·ll)). -/
theorem surface_captured_fraction_eq_tanh_div (ll DD WW cc : ℝ) (hll : 0 < ll) (hDD : 0 < DD) (hWW : 0 < WW) (hcc : 0 < cc) :
    (-2) * DD * deriv (fun xx ↦ cc * ll ^ 2 / DD * (1 - cosh (xx / ll) / cosh (WW / (2 * ll)))) (WW / 2) / (cc * WW) = tanh (WW / (2 * ll)) / (WW / (2 * ll)) := by
  have hder : HasDerivAt (fun xx ↦ cc * ll ^ 2 / DD * (1 - cosh (xx / ll) / cosh (WW / (2 * ll)))) _ (WW / 2) :=
    ((((hasDerivAt_id' _).div_const ll).cosh.div_const (cosh (WW / (2 * ll)))).const_sub 1).const_mul (cc * ll ^ 2 / DD)
  rw [hder.deriv]
  rw [Real.tanh_eq_sinh_div_cosh]
  field_simp

/-- The derivative of ln(4·aa² + π²) with respect to ln aa is twice 4·aa²/(4·aa² + π²), that is, twice the precipitates' share of the slowest decay rate. -/
theorem log_sensitivity_of_slowest_rate_factor (aa : ℝ) (haa : 0 < aa) :
    aa * deriv (fun aa ↦ log (4 * aa ^ 2 + π ^ 2)) aa = 2 * 4 * aa ^ 2 / (4 * aa ^ 2 + π ^ 2) := by
  have hder : HasDerivAt (fun aa ↦ log (4 * aa ^ 2 + π ^ 2)) _ aa :=
    ((((hasDerivAt_id' _).fun_pow 2).const_mul 4).add_const (π ^ 2)).log (by positivity)
  rw [hder.deriv]
  ring

/-- For the stationary profile cc·(1 − ll/xx) around an absorbing sphere of radius ll, the inward diffusion current through a concentric sphere of radius xx is 4π·DD·ll·cc, independent of xx. -/
theorem diffusion_current_into_absorbing_sphere (xx ll DD cc : ℝ) (hxx : 0 < xx) (hll : 0 < ll) (hDD : 0 < DD) (hcc : 0 < cc) :
    4 * π * xx ^ 2 * DD * deriv (fun xx ↦ cc * (1 - ll / xx)) xx = 4 * π * DD * ll * cc := by
  have hder : HasDerivAt (fun xx ↦ cc * (1 - ll / xx)) _ xx :=
    (((hasDerivAt_const _ ll).fun_div (hasDerivAt_id' _) (by positivity)).const_sub 1).const_mul cc
  rw [hder.deriv]
  field_simp
  ring

/-- The final profile of precipitated iron in units of cc, 1 − cosh(xx)/(cosh(aa) + bb·sinh(aa)), satisfies the boundary condition for a finite capture velocity at the face xx = aa: −bb times its derivative with respect to xx equals its value there. -/
theorem profile_satisfies_finite_capture_velocity_condition (aa bb : ℝ) (haa : 0 < aa) (hbb : 0 < bb) :
    (-bb) * deriv (fun xx ↦ 1 - cosh xx / (cosh aa + bb * sinh aa)) aa = 1 - cosh aa / (cosh aa + bb * sinh aa) := by
  have hder : HasDerivAt (fun xx ↦ 1 - cosh xx / (cosh aa + bb * sinh aa)) _ aa :=
    ((hasDerivAt_id' _).cosh.div_const (cosh aa + bb * sinh aa)).const_sub 1
  rw [hder.deriv]
  field_simp
  ring

/-- For the ratio G = sinh(aa)/aa, the derivative of ln G with respect to ln aa equals aa/tanh(aa) − 1. -/
theorem log_sensitivity_of_surface_independent_ratio (aa : ℝ) (haa : 0 < aa) :
    aa * deriv (fun aa ↦ log (sinh aa / aa)) aa = aa / tanh aa - 1 := by
  have hder : HasDerivAt (fun aa ↦ log (sinh aa / aa)) _ aa :=
    ((hasDerivAt_id' _).sinh.fun_div (hasDerivAt_id' _) (by positivity)).log (by positivity)
  rw [hder.deriv]
  rw [Real.tanh_eq_sinh_div_cosh]
  field_simp

end IronSharedBetweenPrecipitatesAndWafer
